import Mathlib

/-!
# Absorption of light in an ultrathin conducting film

A plane wave falls at normal incidence on a uniform conducting film between vacuum and a lossless, nonmagnetic, semi-infinite substrate of real refractive index n. The film is much thinner than the wavelength and the skin depth. Its dimensionless sheet conductance is y = Z₀σd, with the vacuum impedance Z₀, the real conductivity σ and the film thickness d. The wave comes from the vacuum side unless stated otherwise. The numbers a and b are the real and imaginary parts of Z₀K/E₁, where K is the complex amplitude of the surface current in the film and E₁ that of the incident electric field at the film. The reflected and transmitted amplitudes, which follow from matching the fields at the film, are taken as given. All fractions refer to the incident power.
-/

open Real

namespace AbsorptionOfLightInAnUltrathin

/-- The incident power less the reflected and transmitted fractions leaves the absorbed fraction 4y/(1 + n + y)². -/
theorem absorbed_fraction_from_power_balance (n y : ℝ) (hn : 0 < n) (hy : 0 < y) :
    1 - ((1 - n - y) / (1 + n + y)) ^ 2 - n * (2 / (1 + n + y)) ^ 2 = 4 * y / (1 + n + y) ^ 2 := by
  field_simp
  ring

/-- The difference between 1/(1 + n) and the absorbed fraction 4y/(1 + n + y)² is (y − 1 − n)² divided by (1 + n)(1 + n + y)². -/
theorem absorption_shortfall_as_square (n y : ℝ) (hn : 0 < n) (hy : 0 < y) :
    1 / (1 + n) - 4 * y / (1 + n + y) ^ 2 = (y - 1 - n) ^ 2 / ((1 + n) * (1 + n + y) ^ 2) := by
  field_simp
  ring

/-- For a surface current with any in-phase part a and out-of-phase part b, the power neither reflected nor transmitted is the fraction (1 − (a − 1)² − b²)/(1 + n). -/
theorem absorbed_fraction_for_given_surface_current (n a b : ℝ) (hn : 0 < n) :
    1 - ((1 - n - a) ^ 2 + b ^ 2) / (1 + n) ^ 2 - n * ((2 - a) ^ 2 + b ^ 2) / (1 + n) ^ 2 = (1 - (a - 1) ^ 2 - b ^ 2) / (1 + n) := by
  field_simp
  ring

/-- With the current that Ohm's law gives, a = 2y/(1 + n + y) and b = 0, the absorbed fraction written in terms of the current equals 4y/(1 + n + y)². -/
theorem absorbed_fraction_for_ohmic_current (n y : ℝ) (hn : 0 < n) (hy : 0 < y) :
    (1 - (2 * y / (1 + n + y) - 1) ^ 2) / (1 + n) = 4 * y / (1 + n + y) ^ 2 := by
  field_simp
  ring

/-- For a wave arriving through the substrate, the incident power less the reflected fraction and the fraction transmitted into vacuum leaves the absorbed fraction 4ny/(1 + n + y)². -/
theorem absorbed_fraction_from_substrate_side (n y : ℝ) (hn : 0 < n) (hy : 0 < y) :
    1 - ((n - 1 - y) / (n + 1 + y)) ^ 2 - (2 * n / (1 + n + y)) ^ 2 / n = 4 * n * y / (1 + n + y) ^ 2 := by
  field_simp
  ring

end AbsorptionOfLightInAnUltrathin
